import Mathlib

/-!
# Hyperradial centrifugal term and a three-body mass identity

N point nuclei obey the nonrelativistic Schrödinger equation with a potential depending only on internuclear distances. After removing the centre of mass, mass-scaled Jacobi vectors span a space of dimension dd = 3N − 3, with hyperradius ρ and reference mass μ. Write the wavefunction as ψ = ρ^(−(dd − 1)/2) χ. A component of χ proportional to a hyperspherical harmonic of degree lam has the centrifugal term ħ²·brk/(2μρ²), where brk is the angular eigenvalue lam(lam + dd − 2) plus the radial-weight contribution (dd − 1)(dd − 3)/4. The effective angular momentum number is ell = lam + (dd − 3)/2. The theorems treat dd and lam as positive reals.

For three nuclei, dd = 6, the masses are m1, m2, m3, their total is Mt, and Pm = (m1 + m3)(m2 + m3) is the product appearing in the kinematic rotation between Jacobi arrangements 1 and 2.
-/

open Real

namespace HyperradialCentrifugalTermAndAThree

/-- For positive dd and lam, the centrifugal bracket brk = lam(lam + dd − 2) + (dd − 1)(dd − 3)/4 factorises as ell(ell + 1), with ell = lam + (dd − 3)/2. -/
theorem centrifugal_bracket_eq_ell_mul_ell_add_one (dd lam brk ell : ℝ) (hdd : 0 < dd) (hlam : 0 < lam)
    (ebrk : brk = lam * (lam + dd - 2) + (dd - 1) * (dd - 3) / 4)
    (eell : ell = lam + (dd - 3) / 2) :
    brk = ell * (ell + 1) := by
  subst eell ebrk
  ring

/-- In six dimensions, the case of three nuclei, the centrifugal bracket for positive lam equals lam(lam + 4) + 15/4. -/
theorem centrifugal_bracket_for_three_nuclei (lam : ℝ) (hlam : 0 < lam) :
    lam * (lam + 6 - 2) + (6 - 1) * (6 - 3) / 4 = lam * (lam + 4) + 15 / 4 := by
  ring

/-- For three positive masses with total Mt, the product Pm = (m1 + m3)(m2 + m3) equals m1·m2 + m3·Mt. -/
theorem pair_mass_product_in_terms_of_total_mass (m1 m2 m3 Mt Pm : ℝ) (hm1 : 0 < m1) (hm2 : 0 < m2) (hm3 : 0 < m3)
    (eMt : Mt = m1 + m2 + m3) (ePm : Pm = (m1 + m3) * (m2 + m3)) :
    Pm = m1 * m2 + m3 * Mt := by
  subst ePm eMt
  ring

end HyperradialCentrifugalTermAndAThree
